import Mathlib

/-!
# Coupling of width and centre in a polymer line with unequally stiff edges

A solvent-swollen line in a directed block copolymer pattern has two edges running along x, displaced sideways by h₁(x) and h₂(x). Its width change is w = h₁ − h₂ and its centre shift is c = (h₁ + h₂)/2. With a prime for d/dx, the assumed free energy per length is

gs·[(1 + dl)·h₁′² + (1 − dl)·h₂′²]/2 + kw·w²/2 + kp·c²/2.

Here gs is the mean edge stiffness, dl the relative stiffness asymmetry, kw the width stiffness and kp the pinning stiffness of the guide, all positive. The slopes are u = c′ and v = w′, so h₁′ = u + v/2 and h₂′ = u − v/2. A Fourier mode of (w, c) with wavenumber q > 0 has the symmetric stiffness matrix M with M₁₁ = kw + gs·q²/2, M₂₂ = kp + 2·gs·q² and M₁₂ = gs·dl·q².
-/

open Real

namespace CouplingOfWidthAndCentreIn

/-- For edges of stiffness gs·(1 + dl) and gs·(1 − dl), the gradient energy density is the sum of a width term gs·v²/4, a centre term gs·u² and a term gs·dl·u·v that couples the two slopes. -/
theorem gradient_energy_in_width_and_centre_slopes (gs u v dl : ℝ) (hgs : 0 < gs) (hdl : 0 < dl) :
    gs * ((1 + dl) * (u + v / 2) ^ 2 + (1 - dl) * (u - v / 2) ^ 2) / 2 = gs * v ^ 2 / 4 + gs * u ^ 2 + gs * dl * u * v := by
  ring

/-- The factor 1 − M₁₂²/(M₁₁·M₂₂) of a mode's stiffness matrix equals 1 − dl²·a_w·a_c, with the width factor a_w = 1/(1 + 2·kw/(gs·q²)) and the centre factor a_c = 1/(1 + kp/(2·gs·q²)). -/
theorem mode_coupling_factor_eq_one_sub_asymmetry_sq_mul_width_centre_factors (q gs kw kp dl : ℝ) (hq : 0 < q) (hgs : 0 < gs) (hkw : 0 < kw) (hkp : 0 < kp)
    (hdl : 0 < dl) :
    1 - (gs * dl * q ^ 2) ^ 2 / ((kw + gs * q ^ 2 / 2) * (kp + 2 * gs * q ^ 2)) = 1 - dl ^ 2 / ((1 + 2 * kw / (gs * q ^ 2)) * (1 + kp / (2 * gs * q ^ 2))) := by
  field_simp
  ring

end CouplingOfWidthAndCentreIn
